import Mathlib

/-!
# Voltage coefficients of a two-layer capacitor dielectric

Two dielectric layers of equal area lie in series and carry the same charge. Each layer's differential capacitance depends on its own voltage.

In the first theorem, b1 and b2 are the relative coefficients of the term linear in the layer's voltage, and bSt is that of the stack. The stack's zero-voltage capacitance divided by that of layer 1 is p; for layer 2 this ratio is 1 − p.

In the second theorem there is no linear term. The layers have thicknesses d1, d2 and relative permittivities k1, k2 at zero field. The field coefficients g1, g2, both taken as positive, are defined by dD/dE = ε₀k(1 + gE²), with k and g those of the layer. Zero-voltage capacitances are in units of ε₀ times the area, so those of the layers are k1/d1 and k2/d2.
-/

open Real

namespace VoltageCoefficientsOfATwoLayer

/-- The variance of the two values b1·p and b2·(1 − p), taken with weights p and 1 − p, equals p(1 − p) times the square of their difference. -/
theorem variance_of_weighted_linear_coefficients (b1 b2 p bSt : ℝ) (hb1 : 0 < b1) (hb2 : 0 < b2) (hp : 0 < p)
    (ebSt : bSt = b1 * p ^ 2 + b2 * (1 - p) ^ 2) :
    b1 ^ 2 * p ^ 3 + b2 ^ 2 * (1 - p) ^ 3 - bSt ^ 2 = p * (1 - p) * (b1 * p - b2 * (1 - p)) ^ 2 := by
  subst ebSt
  ring

/-- The sum of the layers' quadratic voltage coefficients g/d², each multiplied by the cubed ratio of stack to layer capacitance, equals the sum of g·d/k³ over the layers divided by the cube of the sum of d/k. -/
theorem quadratic_voltage_coefficient_from_thicknesses (d1 d2 k1 k2 g1 g2 : ℝ) (hd1 : 0 < d1) (hd2 : 0 < d2) (hk1 : 0 < k1) (hk2 : 0 < k2)
    (hg1 : 0 < g1) (hg2 : 0 < g2) :
    (1 / (d1 / k1 + d2 / k2)) ^ 3 * (g1 / d1 ^ 2 / (k1 / d1) ^ 3 + g2 / d2 ^ 2 / (k2 / d2) ^ 3) = (g1 * d1 / k1 ^ 3 + g2 * d2 / k2 ^ 3) / (d1 / k1 + d2 / k2) ^ 3 := by
  field_simp

end VoltageCoefficientsOfATwoLayer
